import Mathlib

/-!
# Preferential sputtering: approach of an altered layer to its steady composition

Ions sputter a thick target of atoms A and B with bulk A fraction b. They alter a well-mixed surface layer of constant depth and bulk density, holding N atoms per unit area. At layer A fraction x, one ion ejects ya·x atoms of A and yb·(1−x) of B, in total Yx; the component yields ya, yb are constant. Bulk material replaces the ejected atoms as the surface recedes, without diffusion, segregation, redeposition or ion retention. With fluence f (ions per unit area), the balance is N·dx/df = b·Yx − ya·x.

Dsym = ya·(1−b) + yb·b is a weighted yield, csym = yb·b/Dsym the steady A fraction, F0sym = N/Dsym the fluence constant, and Yssym the steady total yield. cF and YF are the layer's A fraction and total yield at f. cwF is the A fraction from a wrong balance omitting the bulk feed.
-/

open Real

namespace PreferentialSputteringApproachOfAnAltered

/-- The exponential cwF = b·exp(−ya·f/N) satisfies N·dcwF/df = −ya·cwF, the wrong balance that counts the ejection of A but omits the feed from the bulk. -/
theorem wrong_fraction_solves_loss_only_balance (ya N f b cwF : ℝ) (hya : 0 < ya) (hN : 0 < N) (hf : 0 < f) (hb : 0 < b)
    (ecwF : cwF = b * exp ((-ya) * f / N)) :
    N * deriv (fun f ↦ b * exp ((-ya) * f / N)) f = (-ya) * cwF := by
  subst ecwF
  have hder : HasDerivAt (fun f ↦ b * exp ((-ya) * f / N)) _ f :=
    (((hasDerivAt_id' _).const_mul (-ya)).div_const N).exp.const_mul b
  rw [hder.deriv]
  field_simp

/-- The fraction cF = csym + (b − csym)·exp(−f/F0sym) satisfies the balance with bulk feed, N·dcF/df = b·YF − ya·cF. -/
theorem exponential_relaxation_solves_balance_with_feed (ya yb N f b Dsym F0sym csym cF YF : ℝ) (hya : 0 < ya) (hyb : 0 < yb) (hN : 0 < N)
    (hf : 0 < f) (hb : 0 < b) (hne : Dsym ≠ 0) (hne1 : F0sym ≠ 0)
    (hne2 : ya * (1 - b) + yb * b ≠ 0) (hne3 : N / (ya * (1 - b) + yb * b) ≠ 0)
    (eDsym : Dsym = ya * (1 - b) + yb * b) (eF0sym : F0sym = N / Dsym)
    (ecsym : csym = yb * b / Dsym) (ecF : cF = csym + (b - csym) * exp ((-f) / F0sym))
    (eYF : YF = ya * cF + yb * (1 - cF)) :
    N * deriv (fun f ↦ yb * b / (ya * (1 - b) + yb * b) + (b - yb * b / (ya * (1 - b) + yb * b)) * exp ((-f) / (N / (ya * (1 - b) + yb * b)))) f = b * YF - ya * cF := by
  subst eYF ecF ecsym eF0sym eDsym
  have hder : HasDerivAt (fun f ↦ yb * b / (ya * (1 - b) + yb * b) + (b - yb * b / (ya * (1 - b) + yb * b)) * exp ((-f) / (N / (ya * (1 - b) + yb * b)))) _ f :=
    (((hasDerivAt_id' _).fun_neg.div_const (N / (ya * (1 - b) + yb * b))).exp.const_mul (b - yb * b / (ya * (1 - b) + yb * b))).const_add (yb * b / (ya * (1 - b) + yb * b))
  rw [hder.deriv]
  grind

/-- At zero fluence, the expression for cF equals the bulk fraction b. -/
theorem layer_fraction_starts_at_bulk_value (ya yb N b : ℝ) (hya : 0 < ya) (hyb : 0 < yb) (hN : 0 < N) (hb : 0 < b)
    (hne : ya * (1 - b) + yb * b ≠ 0) (hne1 : N / (ya * (1 - b) + yb * b) ≠ 0) :
    yb * b / (ya * (1 - b) + yb * b) + (b - yb * b / (ya * (1 - b) + yb * b)) * exp ((-0) / (N / (ya * (1 - b) + yb * b))) = b := by
  norm_num

/-- The bulk fraction of A minus its steady fraction in the layer equals b·(1−b)·(ya − yb)/Dsym. -/
theorem bulk_minus_steady_fraction_formula (ya yb b Dsym csym : ℝ) (hya : 0 < ya) (hyb : 0 < yb) (hb : 0 < b) (hne : Dsym ≠ 0)
    (eDsym : Dsym = ya * (1 - b) + yb * b) (ecsym : csym = yb * b / Dsym) :
    b - csym = b * (1 - b) * (ya - yb) / Dsym := by
  subst ecsym eDsym
  grind

/-- For equal component yields, the expression for cF equals the bulk fraction b at every positive fluence. -/
theorem equal_yields_keep_bulk_composition (ya N f b : ℝ) (hya : 0 < ya) (hN : 0 < N) (hf : 0 < f) (hb : 0 < b)
    (hne : ya * (1 - b) + ya * b ≠ 0) (hne1 : N / (ya * (1 - b) + ya * b) ≠ 0) :
    ya * b / (ya * (1 - b) + ya * b) + (b - ya * b / (ya * (1 - b) + ya * b)) * exp ((-f) / (N / (ya * (1 - b) + ya * b))) = b := by
  field_simp
  ring

/-- The steady ratio of A to B in the layer equals the bulk ratio b/(1−b) multiplied by yb/ya. -/
theorem steady_ratio_is_bulk_ratio_times_inverse_yield_ratio (ya yb b Dsym csym : ℝ) (hya : 0 < ya) (hyb : 0 < yb) (hb : 0 < b) (hne : Dsym ≠ 0)
    (hne1 : 1 - csym ≠ 0) (hne2 : 1 - b ≠ 0) (eDsym : Dsym = ya * (1 - b) + yb * b)
    (ecsym : csym = yb * b / Dsym) :
    csym / (1 - csym) = yb / ya * b / (1 - b) := by
  subst ecsym eDsym
  field_simp
  ring

/-- At the steady fraction csym, the total yield equals Yssym = ya·yb/Dsym. -/
theorem total_yield_at_steady_fraction (ya yb b Dsym Yssym csym : ℝ) (hya : 0 < ya) (hyb : 0 < yb) (hb : 0 < b) (hne : Dsym ≠ 0)
    (eDsym : Dsym = ya * (1 - b) + yb * b) (eYssym : Yssym = ya * yb / Dsym)
    (ecsym : csym = yb * b / Dsym) :
    ya * csym + yb * (1 - csym) = Yssym := by
  subst ecsym eYssym eDsym
  field_simp
  ring

/-- In the steady state, the fraction of A among the ejected atoms equals the bulk fraction b. -/
theorem steady_ejected_atoms_have_bulk_composition (ya yb b Dsym Yssym csym : ℝ) (hya : 0 < ya) (hyb : 0 < yb) (hb : 0 < b) (hne : Dsym ≠ 0)
    (hne1 : Yssym ≠ 0) (eDsym : Dsym = ya * (1 - b) + yb * b)
    (eYssym : Yssym = ya * yb / Dsym) (ecsym : csym = yb * b / Dsym) :
    ya * csym / Yssym = b := by
  subst ecsym eYssym eDsym
  field_simp

/-- The fluence constant N/ya of the wrong balance, divided by the constant F0sym of the balance with feed, equals 1 − b·(1 − yb/ya), which does not depend on N. -/
theorem ratio_of_wrong_to_correct_fluence_constant (ya yb N b Dsym F0sym : ℝ) (hya : 0 < ya) (hyb : 0 < yb) (hN : 0 < N) (hb : 0 < b)
    (hne : Dsym ≠ 0) (hne1 : F0sym ≠ 0) (eDsym : Dsym = ya * (1 - b) + yb * b)
    (eF0sym : F0sym = N / Dsym) :
    N / ya / F0sym = 1 - b * (1 - yb / ya) := by
  subst eF0sym eDsym
  field_simp
  ring

end PreferentialSputteringApproachOfAnAltered
